import Mathlib

/-!
# Image displacement of a grating due to coma in three-beam imaging

A grating with lines along y is imaged coherently, at normal incidence, by the diffraction orders 0 and ±1. P, P1 and P2 are grating pitches on the image scale, L is the vacuum wavelength and An the image-side numerical aperture. The first orders cross the pupil at the normalized radius r = L/(P·An), at θ = 0 (+x) and θ = π. The wavefront aberration W is a length and multiplies the pupil field by exp(2πiW/L). Coma is W = Z·(3ρ³ − 2ρ)·cos θ, with the length Z as coefficient; a tilt Zt·ρ·cos θ, with Zt also a length, can be added. As a premise, the image is displaced along x by −P/L times the odd part of W at the first orders, which is half the difference between its values at orders +1 and −1.
-/

open Real

namespace ImageDisplacementOfAGratingDue

/-- The displacement due to coma, −(P/L)·Z·(3r³ − 2r) with r = L/(P·An), equals −Z·(3r² − 2)/An. -/
theorem coma_displacement_eq_in_terms_of_numerical_aperture (P L An Z : ℝ) (hP : 0 < P) (hL : 0 < L) (hAn : 0 < An) (hZ : 0 < Z) :
    (-P) / L * Z * (3 * (L / (P * An)) ^ 3 - 2 * (L / (P * An))) = (-Z) * (3 * (L / (P * An)) ^ 2 - 2) / An := by
  field_simp

/-- The derivative of the coma displacement with respect to the pitch P, at fixed wavelength, numerical aperture and coma coefficient, is 6·Z·L²/(P³·An³). -/
theorem deriv_coma_displacement_wrt_pitch (P L An Z : ℝ) (hP : 0 < P) (hL : 0 < L) (hAn : 0 < An) (hZ : 0 < Z) :
    deriv (fun P ↦ (-Z) * (3 * (L / (P * An)) ^ 2 - 2) / An) P = 6 * Z * L ^ 2 / (P ^ 3 * An ^ 3) := by
  have hder : HasDerivAt (fun P ↦ (-Z) * (3 * (L / (P * An)) ^ 2 - 2) / An) _ P :=
    ((((((hasDerivAt_const _ L).fun_div ((hasDerivAt_id' _).mul_const An) (by positivity)).fun_pow 2).const_mul 3).sub_const 2).const_mul (-Z)).div_const An
  rw [hder.deriv]
  grind

/-- With coma and tilt both present, the displacement at pitch P1 minus that at pitch P2 is −(3·Z·L²/An³)·(1/P1² − 1/P2²). The tilt coefficient Zt cancels. -/
theorem displacement_difference_of_two_pitches_independent_of_tilt (L An Z P1 P2 Zt : ℝ) (hL : 0 < L) (hAn : 0 < An) (hZ : 0 < Z) (hP1 : 0 < P1)
    (hP2 : 0 < P2) (hZt : 0 < Zt) :
    (-(Zt + Z * (3 * (L / (P1 * An)) ^ 2 - 2))) / An + (Zt + Z * (3 * (L / (P2 * An)) ^ 2 - 2)) / An = (-3) * Z * L ^ 2 / An ^ 3 * (1 / P1 ^ 2 - 1 / P2 ^ 2) := by
  ring

end ImageDisplacementOfAGratingDue
